import Mathlib

/-!
# Conductance of a Kondo quantum dot: barrier asymmetry, current and plateau phase

An Anderson-model dot with Coulomb repulsion uu couples to two wide-band leads, giving it half-widths gL and gR with sum gam. The asymmetry factor is κ = 4·gL·gR/(gL + gR)². At a given energy and spin, Asp is the dot's spectral function, Nsp its occupied part, and fL, fR are the leads' Fermi functions. Per unit energy, the leads lose electrons at rates jL/ħ and jR/ħ, where jL = 2·gL·(fL·Asp − Nsp) and jR = 2·gR·(fR·Asp − Nsp).

The detuning is xs = 1 + 2ε/uu, with ε the orbital energy measured from the Fermi level. At zero temperature and field, for |xs| < 1 and to lowest order in tunnelling, the dot is empty with probability P₀ = gam/(π·uu·(1 − xs)/2) and doubly occupied with probability P₂ = gam/(π·uu·(1 + xs)/2). The conductance is (2e²/h)·κ·cos²φ, with φ = (π/2)(P₀ − P₂). These expressions are taken as given.
-/

open Real

namespace ConductanceOfAKondoQuantumDot

/-- For positive half-widths, the asymmetry factor κ equals one minus the square of the relative difference (gL − gR)/(gL + gR). -/
theorem asymmetry_factor_eq_one_sub_relative_difference_sq (gL gR : ℝ) (hgL : 0 < gL) (hgR : 0 < gR) :
    4 * gL * gR / (gL + gR) ^ 2 = 1 - ((gL - gR) / (gL + gR)) ^ 2 := by
  field_simp
  ring

/-- For positive half-widths, Asp, Nsp, fL and fR, the weighted combination (gR·jL − gL·jR)/(gL + gR) equals the Meir–Wingreen integrand (1/(2π))·κ·(fL − fR)·π·(gL + gR)·Asp, which does not contain Nsp. -/
theorem occupied_spectrum_cancels_in_weighted_current_integrand (gL gR Asp Nsp fL fR : ℝ) (hgL : 0 < gL) (hgR : 0 < gR) (hAsp : 0 < Asp) (hNsp : 0 < Nsp)
    (hfL : 0 < fL) (hfR : 0 < fR) :
    (gR * 2 * gL * (fL * Asp - Nsp) - gL * 2 * gR * (fR * Asp - Nsp)) / (gL + gR) = 1 / (2 * π) * (4 * gL * gR / (gL + gR) ^ 2) * (fL - fR) * π * (gL + gR) * Asp := by
  field_simp
  ring

/-- For positive gam, uu and xs with xs ≠ 1, the lowest-order expressions for P₀ and P₂ satisfy (π/2)(P₀ − P₂) = 2·gam·xs/(uu·(1 − xs²)). For xs < 1 this is the phase φ to first order in gam. -/
theorem first_order_plateau_phase_in_terms_of_detuning (gam uu xs : ℝ) (hgam : 0 < gam) (huu : 0 < uu) (hxs : 0 < xs)
    (hne : π * uu * (1 - xs) / 2 ≠ 0) (hne1 : uu * (1 - xs ^ 2) ≠ 0) :
    π / 2 * (gam / (π * uu * (1 - xs) / 2) - gam / (π * uu * (1 + xs) / 2)) = 2 * gam * xs / (uu * (1 - xs ^ 2)) := by
  grind

end ConductanceOfAKondoQuantumDot
